import Mathlib

/-!
# Radiation coefficient of a small grey surface and its cubic approximation

A small convex surface at absolute temperature x exchanges radiation with large surroundings at uniform absolute temperature y, through a medium that takes no part in the exchange. The surface is opaque, diffuse and grey, with constant emissivity ε. Its net radiative flux is εσ(x⁴ − y⁴), where σ is the Stefan–Boltzmann constant, counted positive when it leaves the surface.

The radiation coefficient is this flux divided by x − y; in factored form it is εσ(x + y)(x² + y²), which also covers x = y. The cubic formula approximates it by 4εσ((x + y)/2)³, where (x + y)/2 is the mean temperature. The flux by the cubic formula is this approximation times x − y, that is, εσ(x + y)³(x − y)/2. Coefficients and fluxes appear below divided by εσ.
-/

open Real

namespace RadiationCoefficientOfASmallGrey

/-- For two different temperatures, the radiation coefficient equals the cubic formula at the mean temperature times a correction factor. This factor is one plus the squared temperature difference divided by four times the squared mean temperature. -/
theorem radiation_coefficient_eq_cubic_formula_mul_correction (x y : ℝ) (hx : 0 < x) (hy : 0 < y) (hne : x - y ≠ 0) :
    (x ^ 4 - y ^ 4) / (x - y) = 4 * ((x + y) / 2) ^ 3 * (1 + (x - y) ^ 2 / (4 * ((x + y) / 2) ^ 2)) := by
  field_simp
  ring

/-- The shortfall of the cubic formula, as a fraction of the full radiation coefficient, is the squared temperature difference divided by twice the sum of the squared temperatures. -/
theorem relative_shortfall_of_cubic_formula (x y : ℝ) (hx : 0 < x) (hy : 0 < y) :
    1 - 4 * ((x + y) / 2) ^ 3 / ((x + y) * (x ^ 2 + y ^ 2)) = (x - y) ^ 2 / (2 * (x ^ 2 + y ^ 2)) := by
  field_simp
  ring

/-- The derivative of the flux by the cubic formula with respect to the surface temperature x, at fixed temperature y of the surroundings, is (x + y)²(2x − y). -/
theorem deriv_cubic_formula_flux_surface_temperature (x y : ℝ) (hx : 0 < x) (hy : 0 < y) :
    deriv (fun x ↦ (x + y) ^ 3 * (x - y) / 2) x = (x + y) ^ 2 * (2 * x - y) := by
  have hder : HasDerivAt (fun x ↦ (x + y) ^ 3 * (x - y) / 2) _ x :=
    ((((hasDerivAt_id' _).add_const y).fun_pow 3).fun_mul ((hasDerivAt_id' _).sub_const y)).div_const 2
  rw [hder.deriv]
  ring

end RadiationCoefficientOfASmallGrey
